import Mathlib

/-!
# Uniform scaling of an exponential electron density

The Levy–Perdew virial relation for the exchange energy follows from scaling an electron density uniformly, n(r) → g³n(gr) with g > 0, which keeps the electron number fixed, and differentiating at g = 1. Here the density is the spherical cloud n(r) = N·exp(−2r/a)/(πa³) of N electrons. In the theorems, r > 0 is the distance from the centre, a > 0 is the size of the cloud (the density falls by a factor e over the distance a/2), and g is the dimensionless scale factor. The constant prefactor N/(πa³) is left out, so the theorems concern the profile exp(−2r/a). For a spherical density, the divergence of the position vector times n is (1/r²)·d(r³n)/dr.
-/

open Real

namespace UniformScalingOfAnExponentialElectron

/-- For the profile n(r) = exp(−2r/a), the derivative of the scaled profile g³n(gr) with respect to g at g = 1 equals 3n + r·dn/dr. -/
theorem scaling_derivative_of_exponential_density (r a : ℝ) (hr : 0 < r) (ha : 0 < a) :
    deriv (fun g ↦ g ^ 3 * exp ((-2) * g * r / a)) 1 = 3 * exp ((-2) * r / a) + r * deriv (fun r ↦ exp ((-2) * r / a)) r := by
  have hder1 : HasDerivAt (fun g ↦ g ^ 3 * exp ((-2) * g * r / a)) _ 1 :=
    ((hasDerivAt_id' _).fun_pow 3).fun_mul ((((hasDerivAt_id' _).const_mul (-2)).mul_const r).div_const a).exp
  have hder2 : HasDerivAt (fun r ↦ exp ((-2) * r / a)) _ r :=
    (((hasDerivAt_id' _).const_mul (-2)).div_const a).exp
  rw [hder1.deriv, hder2.deriv]
  ring

/-- For the profile n(r) = exp(−2r/a), the expression (1/r²)·d(r³n)/dr, which is the divergence of the position vector times n in radial form, equals 3n + r·dn/dr. -/
theorem radial_divergence_of_position_times_exponential_density (r a : ℝ) (hr : 0 < r) (ha : 0 < a) :
    deriv (fun r ↦ r ^ 3 * exp ((-2) * r / a)) r / r ^ 2 = 3 * exp ((-2) * r / a) + r * deriv (fun r ↦ exp ((-2) * r / a)) r := by
  have hder1 : HasDerivAt (fun r ↦ r ^ 3 * exp ((-2) * r / a)) _ r :=
    ((hasDerivAt_id' _).fun_pow 3).fun_mul (((hasDerivAt_id' _).const_mul (-2)).div_const a).exp
  have hder2 : HasDerivAt (fun r ↦ exp ((-2) * r / a)) _ r :=
    (((hasDerivAt_id' _).const_mul (-2)).div_const a).exp
  rw [hder1.deriv, hder2.deriv]
  field_simp
  ring

end UniformScalingOfAnExponentialElectron
